import Mathlib

/-!
# Spanning trees and effective resistance of a cube of lines and vias

A resistor network forms a cube: two square loops with eight lines in all, each of conductance g > 0, are joined by four vias, each of conductance y > 0. A spanning tree has probability proportional to the product of its edge conductances. Tc is the sum of these products over all trees; Plsym and Pvsym are the probabilities that a given line or via belongs to the tree. The hypotheses give their closed forms.

The following are taken as given. The Laplacian's nonzero eigenvalues are 2g (twice), 4g, 2y, 2g + 2y (twice) and 4g + 2y. Their product divided by the 8 vertices is Tc (matrix-tree theorem). An edge's probability is its conductance times the derivative of ln Tc with respect to that conductance. The effective resistance across a via is half the sum of the reciprocals of the four eigenvalues containing y.
-/

open Real

namespace SpanningTreesAndEffectiveResistanceOf

/-- The product of the seven nonzero Laplacian eigenvalues, divided by 8, equals the closed form of the tree sum, Tc = 32g³y(g + y)²(2g + y). -/
theorem cube_eigenvalue_product_div_eight_eq_tree_sum (g y Tc : ℝ) (hg : 0 < g) (hy : 0 < y)
    (eTc : Tc = 32 * g ^ 3 * y * (g + y) ^ 2 * (2 * g + y)) :
    (2 * g) ^ 2 * (4 * g) * (2 * y) * (2 * g + 2 * y) ^ 2 * (4 * g + 2 * y) / 8 = Tc := by
  subst eTc
  ring

/-- One eighth of g ∂(ln Tc)/∂g, taken at fixed via conductance y, equals the line probability Plsym = [3 + 2g/(g + y) + 2g/(2g + y)]/8. -/
theorem line_probability_from_log_derivative_of_tree_sum (g y Plsym : ℝ) (hg : 0 < g) (hy : 0 < y)
    (ePlsym : Plsym = (3 + 2 * g / (g + y) + 2 * g / (2 * g + y)) / 8) :
    g * deriv (fun g ↦ log (32 * g ^ 3 * y * (g + y) ^ 2 * (2 * g + y))) g / 8 = Plsym := by
  subst ePlsym
  have hder : HasDerivAt (fun g ↦ log (32 * g ^ 3 * y * (g + y) ^ 2 * (2 * g + y))) _ g :=
    ((((((hasDerivAt_id' _).fun_pow 3).const_mul 32).mul_const y).fun_mul (((hasDerivAt_id' _).add_const y).fun_pow 2)).fun_mul (((hasDerivAt_id' _).const_mul 2).add_const y)).log (by positivity)
  rw [hder.deriv]
  field_simp
  ring

/-- One quarter of y ∂(ln Tc)/∂y, taken at fixed line conductance g, equals the via probability Pvsym = [1 + 2y/(g + y) + y/(2g + y)]/4. -/
theorem via_probability_from_log_derivative_of_tree_sum (g y Pvsym : ℝ) (hg : 0 < g) (hy : 0 < y)
    (ePvsym : Pvsym = (1 + 2 * y / (g + y) + y / (2 * g + y)) / 4) :
    y * deriv (fun y ↦ log (32 * g ^ 3 * y * (g + y) ^ 2 * (2 * g + y))) y / 4 = Pvsym := by
  subst ePvsym
  have hder : HasDerivAt (fun y ↦ log (32 * g ^ 3 * y * (g + y) ^ 2 * (2 * g + y))) _ y :=
    ((((hasDerivAt_id' _).const_mul (32 * g ^ 3)).fun_mul (((hasDerivAt_id' _).const_add g).fun_pow 2)).fun_mul ((hasDerivAt_id' _).const_add (2 * g))).log (by positivity)
  rw [hder.deriv]
  field_simp
  ring

/-- The closed-form probabilities of the eight lines and four vias add up to 7, the number of edges in a spanning tree of the cube. -/
theorem line_and_via_probabilities_sum_to_seven (g y Plsym Pvsym : ℝ) (hg : 0 < g) (hy : 0 < y)
    (ePlsym : Plsym = (3 + 2 * g / (g + y) + 2 * g / (2 * g + y)) / 8)
    (ePvsym : Pvsym = (1 + 2 * y / (g + y) + y / (2 * g + y)) / 4) :
    8 * Plsym + 4 * Pvsym = 7 := by
  subst ePvsym ePlsym
  field_simp
  ring

/-- The eigenvalue sum for the effective resistance across a via, [1/(2y) + 2/(2g + 2y) + 1/(4g + 2y)]/2, equals the via probability Pvsym divided by the via conductance y. -/
theorem via_resistance_mode_sum_eq_probability_div_conductance (g y Pvsym : ℝ) (hg : 0 < g) (hy : 0 < y)
    (ePvsym : Pvsym = (1 + 2 * y / (g + y) + y / (2 * g + y)) / 4) :
    (1 / (2 * y) + 2 / (2 * g + 2 * y) + 1 / (4 * g + 2 * y)) / 2 = Pvsym / y := by
  subst ePvsym
  field_simp
  ring

end SpanningTreesAndEffectiveResistanceOf
